import Mathlib

/-!
# Low- and high-frequency capacitance of a metal contact on an n-type semiconductor with a deep donor

A metal contact on an n-type semiconductor of permittivity eps has a depletion region of width W, where mobile carriers are neglected. Shallow donors (uniform density ND) are all ionized. Deep donors (uniform density NT) carry the elementary charge q when empty and are neutral when filled. At steady bias they are empty from the metal to the depth X = W − L, where their level crosses the flat electron quasi-Fermi level, and filled beyond. The distance L from this crossing to the depletion edge is independent of bias.

The premises are the charge per area Q = q(ND·W + NT·X) and, from Poisson's equation, the band-bending potential at the contact ψs = q(ND·W² + NT·X²)/(2·eps). The capacitance per area is (dQ/dW)/(dψs/dW). All parameters are positive, and denominators are assumed nonzero.
-/

open Real

namespace LowAndHighFrequencyCapacitanceOf

/-- When the deep donors follow the signal, so that X = W − L with L fixed, the capacitance per area (dQ/dW)/(dψs/dW) equals eps·(ND + NT)/(ND·W + NT·(W − L)). -/
theorem low_frequency_capacitance (W L ND NT q eps : ℝ) (hW : 0 < W) (hL : 0 < L) (hND : 0 < ND) (hNT : 0 < NT)
    (hq : 0 < q) (heps : 0 < eps)
    (hne : deriv (fun W ↦ q * (ND * W ^ 2 + NT * (W - L) ^ 2) / (2 * eps)) W ≠ 0)
    (hne1 : ND * W + NT * (W - L) ≠ 0) :
    deriv (fun W ↦ q * (ND * W + NT * (W - L))) W / deriv (fun W ↦ q * (ND * W ^ 2 + NT * (W - L) ^ 2) / (2 * eps)) W = eps * (ND + NT) / (ND * W + NT * (W - L)) := by
  have hder1 : HasDerivAt (fun W ↦ q * (ND * W + NT * (W - L))) _ W :=
    (((hasDerivAt_id' _).const_mul ND).fun_add (((hasDerivAt_id' _).sub_const L).const_mul NT)).const_mul q
  have hder2 : HasDerivAt (fun W ↦ q * (ND * W ^ 2 + NT * (W - L) ^ 2) / (2 * eps)) _ W :=
    (((((hasDerivAt_id' _).fun_pow 2).const_mul ND).fun_add ((((hasDerivAt_id' _).sub_const L).fun_pow 2).const_mul NT)).const_mul q).div_const (2 * eps)
  rw [hder1.deriv, hder2.deriv]
  grind

/-- The low-frequency expression eps·(ND + NT)/(ND·W + NT·(W − L)) equals eps divided by W − NT·L/(ND + NT), the mean depth of the added charge. -/
theorem low_frequency_capacitance_eq_permittivity_div_mean_depth (W L ND NT eps : ℝ) (hW : 0 < W) (hL : 0 < L) (hND : 0 < ND) (hNT : 0 < NT)
    (heps : 0 < eps) (hne : W - NT * L / (ND + NT) ≠ 0) (hne1 : ND * W + NT * (W - L) ≠ 0) :
    eps / (W - NT * L / (ND + NT)) = eps * (ND + NT) / (ND * W + NT * (W - L)) := by
  field_simp
  ring

/-- When the deep donors keep their occupancy during the signal, so that X is fixed, the capacitance per area (dQ/dW)/(dψs/dW) equals eps/W. -/
theorem high_frequency_capacitance (W X ND NT q eps : ℝ) (hW : 0 < W) (hX : 0 < X) (hND : 0 < ND) (hNT : 0 < NT)
    (hq : 0 < q) (heps : 0 < eps)
    (hne : deriv (fun W ↦ q * (ND * W ^ 2 + NT * X ^ 2) / (2 * eps)) W ≠ 0) :
    deriv (fun W ↦ q * (ND * W + NT * X)) W / deriv (fun W ↦ q * (ND * W ^ 2 + NT * X ^ 2) / (2 * eps)) W = eps / W := by
  have hder1 : HasDerivAt (fun W ↦ q * (ND * W + NT * X)) _ W :=
    (((hasDerivAt_id' _).const_mul ND).add_const (NT * X)).const_mul q
  have hder2 : HasDerivAt (fun W ↦ q * (ND * W ^ 2 + NT * X ^ 2) / (2 * eps)) _ W :=
    (((((hasDerivAt_id' _).fun_pow 2).const_mul ND).add_const (NT * X ^ 2)).const_mul q).div_const (2 * eps)
  rw [hder1.deriv, hder2.deriv]
  field_simp
  ring

end LowAndHighFrequencyCapacitanceOf
